import Mathlib

/-!
# Overlap, level splitting and the energy zero in the two-centre Wolfsberg–Helmholz model

Two real, normalised atomic orbitals χ₁, χ₂ on equivalent centres have overlap s, with 0<s<1, and diagonal Hamiltonian element a. The Wolfsberg–Helmholz rule postulates H₁₂ = k·s·a with a dimensionless constant k. The bonding and antibonding orbitals ψ± = (χ₁±χ₂)/√(2(1±s)) have energies Ep = a(1+ks)/(1+s) and Em = a(1−ks)/(1−s), taken here as premises. The effective coupling is b = H₁₂−as = as(k−1).

The values of χ₁, χ₂ at a point are x1, x2. There, dnp = 2ψ₊²−χ₁²−χ₂² and dnm = 2ψ₋²−χ₁²−χ₂² are the density changes on moving one electron from each atomic orbital into ψ₊ or ψ₋, respectively.

Energies are measured from the vacuum level, except where E0 appears: it is the vacuum level on the scale in use. U is a constant added to energies by a change of the energy zero.
-/

open Real

namespace OverlapLevelSplittingAndTheEnergy

/-- The bonding level differs from the atomic level a by b/(1 + s). -/
theorem bonding_level_shift (s a k Ep b : ℝ) (hs : 0 < s) (eEp : Ep = a * (1 + k * s) / (1 + s))
    (eb : b = a * s * (k - 1)) :
    Ep - a = b / (1 + s) := by
  subst eb eEp
  field_simp
  ring

/-- The antibonding level differs from the atomic level a by −b/(1 − s). -/
theorem antibonding_level_shift (s a k Em b : ℝ) (hs : 0 < s) (hne : 1 - s ≠ 0) (eEm : Em = a * (1 - k * s) / (1 - s))
    (eb : b = a * s * (k - 1)) :
    Em - a = (-b) / (1 - s) := by
  subst eb eEm
  field_simp
  ring

/-- With two electrons in the bonding orbital, the density change at a point is (2χ₁χ₂ − s(χ₁² + χ₂²))/(1 + s). -/
theorem bonding_density_change (s x1 x2 dnp : ℝ) (hs : 0 < s) (ednp : dnp = (x1 + x2) ^ 2 / (1 + s) - x1 ^ 2 - x2 ^ 2) :
    dnp = (2 * x1 * x2 - s * (x1 ^ 2 + x2 ^ 2)) / (1 + s) := by
  subst ednp
  field_simp
  ring

/-- With two electrons in the antibonding orbital, the density change at a point is −(2χ₁χ₂ − s(χ₁² + χ₂²))/(1 − s). -/
theorem antibonding_density_change (s x1 x2 dnm : ℝ) (hs : 0 < s) (hne : 1 - s ≠ 0)
    (ednm : dnm = (x1 - x2) ^ 2 / (1 - s) - x1 ^ 2 - x2 ^ 2) :
    dnm = (-(2 * x1 * x2 - s * (x1 ^ 2 + x2 ^ 2))) / (1 - s) := by
  subst ednm
  field_simp
  ring

/-- Where both atomic orbitals have the same value x1, as on the plane bisecting the bond, the density change for the bonding pair is 2·x1²·(1 − s)/(1 + s). -/
theorem bonding_density_change_on_bisecting_plane (s x1 : ℝ) (hs : 0 < s) :
    (x1 + x1) ^ 2 / (1 + s) - x1 ^ 2 - x1 ^ 2 = 2 * x1 ^ 2 * (1 - s) / (1 + s) := by
  field_simp
  ring

/-- Where both atomic orbitals have the same value x1, as on the plane bisecting the bond, the density change for the antibonding pair is −2·x1². -/
theorem antibonding_density_change_on_bisecting_plane (s x1 : ℝ) (hs : 0 < s) (hne : 1 - s ≠ 0) :
    (x1 - x1) ^ 2 / (1 - s) - x1 ^ 2 - x1 ^ 2 = (-2) * x1 ^ 2 := by
  ring

/-- The signed gap, the antibonding level minus the bonding level, equals −2b/(1 − s²). -/
theorem signed_gap_in_terms_of_effective_coupling (s a k Em Ep b : ℝ) (hs : 0 < s) (hne : 1 - s ≠ 0) (hne1 : 1 - s ^ 2 ≠ 0)
    (eEm : Em = a * (1 - k * s) / (1 - s)) (eEp : Ep = a * (1 + k * s) / (1 + s))
    (eb : b = a * s * (k - 1)) :
    Em - Ep = (-2) * b / (1 - s ^ 2) := by
  subst eb eEp eEm
  field_simp
  ring

/-- If the bonding level differs from a, the signed rise of the antibonding level above a divided by the signed fall of the bonding level below a is (1 + s)/(1 − s). -/
theorem ratio_of_level_shifts_depends_only_on_overlap (s a k Em Ep : ℝ) (hs : 0 < s) (hne : 1 - s ≠ 0) (hne1 : a - Ep ≠ 0)
    (eEm : Em = a * (1 - k * s) / (1 - s)) (eEp : Ep = a * (1 + k * s) / (1 + s)) :
    (Em - a) / (a - Ep) = (1 + s) / (1 - s) := by
  subst eEp eEm
  grind

/-- With two electrons in the bonding orbital and one in the antibonding orbital, the sum of the occupied one-electron levels, each measured from a, is b(1 − 3s)/(1 − s²). -/
theorem three_electron_level_sum (s a k Em Ep b : ℝ) (hs : 0 < s) (hne : 1 - s ≠ 0) (hne1 : 1 - s ^ 2 ≠ 0)
    (eEm : Em = a * (1 - k * s) / (1 - s)) (eEp : Ep = a * (1 + k * s) / (1 + s))
    (eb : b = a * s * (k - 1)) :
    2 * (Ep - a) + (Em - a) = b * (1 - 3 * s) / (1 - s ^ 2) := by
  subst eb eEp eEm
  field_simp
  ring

/-- With both orbitals doubly occupied, the sum of the occupied one-electron levels, each measured from a, is −4bs/(1 − s²). -/
theorem four_electron_level_sum (s a k Em Ep b : ℝ) (hs : 0 < s) (hne : 1 - s ≠ 0) (hne1 : 1 - s ^ 2 ≠ 0)
    (eEm : Em = a * (1 - k * s) / (1 - s)) (eEp : Ep = a * (1 + k * s) / (1 + s))
    (eb : b = a * s * (k - 1)) :
    2 * (Ep - a) + 2 * (Em - a) = (-4) * b * s / (1 - s ^ 2) := by
  subst eb eEp eEm
  field_simp
  ring

/-- For a ≠ 0, replacing a by a + U in both level formulas at fixed k multiplies the signed gap by 1 + U/a. -/
theorem gap_rescales_under_energy_shift_at_fixed_k (s a k U Em Ep : ℝ) (hs : 0 < s) (hne : 1 - s ≠ 0) (hne1 : a ≠ 0)
    (eEm : Em = a * (1 - k * s) / (1 - s)) (eEp : Ep = a * (1 + k * s) / (1 + s)) :
    (a + U) * (1 - k * s) / (1 - s) - (a + U) * (1 + k * s) / (1 + s) = (Em - Ep) * (1 + U / a) := by
  subst eEp eEm
  field_simp

end OverlapLevelSplittingAndTheEnergy
